import Mathlib

/-!
# Contact resistivity from a transfer-length line fit

Two equal ohmic contacts on a conducting strip are separated by a gap of variable length. The strip has width w and sheet resistance rs, also under the contacts. Each contact is an equipotential of length dc along the current; x is the distance from its edge facing the gap. The transfer length tl is the square root of contact resistivity over rs. For contacts much longer than tl, resistance against gap length is a line with slope m = rs/w and intercept 2·rs·tl/w = 2·m·tl.

The line is fitted by unweighted least squares to one reading at each of three gap lengths l1, l2, l3, with mean lm and sum of squared deviations sx. The readings have uncorrelated noise of zero mean and equal variance, which is propagated to first order.
-/

open Real

namespace ContactResistivityFromATransferLength

/-- For a strip potential proportional to cosh((dc − x)/tl) under the contact, with the current given by the potential gradient, the ratio of potential to current at x = 0 is rs·tl/(w·tanh(dc/tl)). -/
theorem contact_resistance_of_cosh_potential (dc tl rs w : ℝ) (hdc : 0 < dc) (htl : 0 < tl) (hrs : 0 < rs) (hw : 0 < w)
    (hne : (-(w / rs)) * deriv (fun x ↦ cosh ((dc - x) / tl)) 0 ≠ 0) :
    cosh ((dc - 0) / tl) / ((-(w / rs)) * deriv (fun x ↦ cosh ((dc - x) / tl)) 0) = rs * tl / (w * tanh (dc / tl)) := by
  have hder : HasDerivAt (fun x ↦ cosh ((dc - x) / tl)) _ 0 :=
    (((hasDerivAt_id' _).const_sub dc).div_const tl).cosh
  rw [hder.deriv]
  simp only [Real.sinh_eq, Real.cosh_eq, Real.tanh_eq_sinh_div_cosh]
  field_simp
  ring

/-- Width times intercept squared, divided by four times the slope, equals the contact resistivity rs·tl² when the intercept is 2·rs·tl/w and the slope is rs/w. -/
theorem contact_resistivity_from_intercept_and_slope (tl rs w : ℝ) (htl : 0 < tl) (hrs : 0 < rs) (hw : 0 < w) :
    w * (2 * rs * tl / w) ^ 2 / (4 * (rs / w)) = rs * tl ^ 2 := by
  field_simp
  ring

/-- For three gaps and an intercept of 2·m·tl, the expression in intercept and slope for the relative variance of the contact resistivity, divided by the noise variance, equals (1/3 + (lm + tl)²/sx)/(m·tl)². -/
theorem relative_variance_in_terms_of_transfer_length (tl l1 l2 l3 m lm sx : ℝ) (htl : 0 < tl) (hl1 : 0 < l1) (hl2 : 0 < l2) (hl3 : 0 < l3)
    (hm : 0 < m) (hne : sx ≠ 0) (elm : lm = (l1 + l2 + l3) / 3)
    (esx : sx = (l1 - lm) ^ 2 + (l2 - lm) ^ 2 + (l3 - lm) ^ 2) :
    4 / (3 * (2 * m * tl) ^ 2) + (2 * lm / (2 * m * tl) + 1 / m) ^ 2 / sx = (1 / 3 + (lm + tl) ^ 2 / sx) / (m * tl) ^ 2 := by
  subst esx elm
  field_simp
  ring

end ContactResistivityFromATransferLength
